import Mathlib

/-!
# Screened interaction and anomalous exponent in the Dzyaloshinskii–Larkin solution

One-dimensional right- and left-moving fermions with m flavours and a linear dispersion of velocity v interact at zero temperature through their total density, by forward scattering only (ħ = 1). V is the repulsive interaction at momentum q, and nu is the imaginary frequency. The polarisation bubble is χ₀ = m·v·q²/(π(nu² + v²q²)), and the screened interaction is V/(1 + Vχ₀). The collective density mode has velocity u, with u² = v²(1 + mV/(πv)). The Luttinger parameter is Ks = v/u₀, where u₀ is u at q = 0. The coefficient γ = (u − v)²/(4uv) enters the Green function; g denotes a value of γ, and γ₀ its value at q = 0. The equal-time Green function decays with distance x as |x|^(−1−α), with anomalous exponent α = 2γ₀/m. These expressions are taken as given; the theorems are algebraic steps relating them.
-/

open Real

namespace ScreenedInteractionAndAnomalousExponentIn

/-- For positive v, V, m and q and nonzero denominators, the screened interaction V/(1 + Vχ₀) equals V(nu² + v²q²)/(nu² + u²q²), with u² = v²(1 + mV/(πv)). -/
theorem screened_interaction_closed_form (v V m q nu : ℝ) (hv : 0 < v) (hV : 0 < V) (hm : 0 < m) (hq : 0 < q)
    (hne : 1 + V * m * v * q ^ 2 / (π * (nu ^ 2 + v ^ 2 * q ^ 2)) ≠ 0)
    (hne1 : π * (nu ^ 2 + v ^ 2 * q ^ 2) ≠ 0)
    (hne2 : nu ^ 2 + v ^ 2 * (1 + m * V / (π * v)) * q ^ 2 ≠ 0) :
    V / (1 + V * m * v * q ^ 2 / (π * (nu ^ 2 + v ^ 2 * q ^ 2))) = V * (nu ^ 2 + v ^ 2 * q ^ 2) / (nu ^ 2 + v ^ 2 * (1 + m * V / (π * v)) * q ^ 2) := by
  field_simp
  ring

/-- For positive velocities u and v, the coefficient γ = (u − v)²/(4uv) satisfies 1 + γ = (u + v)²/(4uv). -/
theorem one_add_gamma_in_velocities (v u : ℝ) (hv : 0 < v) (hu : 0 < u) :
    1 + (u - v) ^ 2 / (4 * u * v) = (u + v) ^ 2 / (4 * u * v) := by
  field_simp
  ring

/-- For g > 0, the velocity ratio u/v = (√(1 + g) + √g)² gives the coefficient γ = (u/v − 1)²/(4u/v) the value g. -/
theorem velocity_ratio_for_given_gamma (g : ℝ) (hg : 0 < g) :
    ((√(1 + g) + √g) ^ 2 - 1) ^ 2 / (4 * (√(1 + g) + √g) ^ 2) = g := by
  grind

/-- For positive v, m and Ks, the anomalous exponent 2γ₀/m, evaluated with the mode velocity u₀ = v/Ks, equals (Ks + 1/Ks − 2)/(2m). -/
theorem anomalous_exponent_in_luttinger_parameter (v m Ks : ℝ) (hv : 0 < v) (hm : 0 < m) (hKs : 0 < Ks) :
    2 * (v / Ks - v) ^ 2 / (4 * (v / Ks) * v * m) = (Ks + 1 / Ks - 2) / (2 * m) := by
  field_simp
  ring

/-- For positive m and Ks, the anomalous exponent (Ks + 1/Ks − 2)/(2m) equals (1 − Ks)²/(2m·Ks). -/
theorem anomalous_exponent_square_form (m Ks : ℝ) (hm : 0 < m) (hKs : 0 < Ks) :
    (Ks + 1 / Ks - 2) / (2 * m) = (1 - Ks) ^ 2 / (2 * m * Ks) := by
  field_simp
  ring

end ScreenedInteractionAndAnomalousExponentIn
